import Mathlib

/-!
# Reduced mass and level spacing of a hydrogen-like ion

A hydrogen-like ion such as Li²⁺ is modelled as two nonrelativistic, spinless point particles: an electron of mass m1 and a nucleus of mass m2, with Coulomb potential energy −k/r at separation r. P is the centre-of-mass momentum and p the momentum conjugate to the separation, so the electron has momentum m1·P/(m1 + m2) + p and the nucleus m2·P/(m1 + m2) − p. Here P and p are positive real numbers, standing for components along one axis. The reduced mass is μ = m1·m2/(m1 + m2).

With the centre of mass at rest, the bound-state energies are taken as given: Eₙ = −E*/n², where E* = μk²/(2ħ²) and n is the principal quantum number, treated here as a positive real number. Thus 1/n² − 1/(n + 1)² is the gap Eₙ₊₁ − Eₙ in units of E*.
-/

open Real

namespace ReducedMassAndLevelSpacingOf

/-- For momenta along one axis, the kinetic energies of the electron and the nucleus add up to the centre-of-mass term P²/(2(m1 + m2)) plus the relative term p²/(2μ), with no cross term. -/
theorem kinetic_energy_splits_into_centre_of_mass_and_relative_parts (m1 m2 P p : ℝ) (hm1 : 0 < m1) (hm2 : 0 < m2) (hP : 0 < P) (hp : 0 < p) :
    (m1 * P / (m1 + m2) + p) ^ 2 / (2 * m1) + (m2 * P / (m1 + m2) - p) ^ 2 / (2 * m2) = P ^ 2 / (2 * (m1 + m2)) + p ^ 2 / (2 * m1 * m2 / (m1 + m2)) := by
  field_simp
  ring

/-- In units of E*, the gap 1/n² − 1/(n + 1)² between levels n and n + 1 equals (2n + 1)/(n²(n + 1)²). -/
theorem gap_between_adjacent_coulomb_levels (n : ℝ) (hn : 0 < n) :
    1 / n ^ 2 - 1 / (n + 1) ^ 2 = (2 * n + 1) / (n ^ 2 * (n + 1) ^ 2) := by
  field_simp
  ring

end ReducedMassAndLevelSpacingOf
